import Mathlib

/-!
# Variance of a sputtered boron delta-layer profile in a four-outcome model of mixing and roughness

A boron delta layer in silicon is depth-profiled by O₂⁺ sputtering. In the model, mixing shifts each atom deeper or shallower by the length m1, and the crater floor has two equal-area terraces lying r1 deeper or shallower than the average eroded depth. The instrument records this average, so an atom's recorded offset from the layer is its mixing shift minus its terrace offset: ±m1 ± r1. Each sign has probability ½; k is the mean product of the two signs (deeper counts positive), zero for independence. x and y are ion impact energies divided by 1000 eV. With assumed power laws m1 = a√x and r1 = b/x (a, b positive lengths), the variance for independent signs is S(x) = a²x + b²/x². Finally, t = x/x*, where x* = (2b²/a²)^(1/3); with β = b²/(x*)², S = β(2t + 1/t²).
-/

open Real

namespace VarianceOfASputteredBoronDelta

/-- The mean square of the four equally probable recorded offsets ±m1 ± r1 equals m1² + r1², the mixing variance plus the roughness variance. -/
theorem independent_mixing_and_roughness_add_in_quadrature (m1 r1 : ℝ) (hm1 : 0 < m1) (hr1 : 0 < r1) :
    ((m1 + r1) ^ 2 + (m1 - r1) ^ 2 + ((-m1) + r1) ^ 2 + ((-m1) - r1) ^ 2) / 4 = m1 ^ 2 + r1 ^ 2 := by
  ring

/-- For positive reduced impact energies x and y, the variance difference S(x) − S(y) equals (x − y) times a² − b²(x + y)/(x²y²). -/
theorem variance_difference_between_two_energies_factors (x y a b : ℝ) (hx : 0 < x) (hy : 0 < y) (ha : 0 < a) (hb : 0 < b) :
    a ^ 2 * x + b ^ 2 / x ^ 2 - a ^ 2 * y - b ^ 2 / y ^ 2 = (x - y) * (a ^ 2 - b ^ 2 * (x + y) / (x ^ 2 * y ^ 2)) := by
  field_simp
  ring

/-- For a positive energy ratio t, the variance in units of β, 2t + 1/t², minus its value 3 at t = 1 equals (t − 1)²(2t + 1)/t². -/
theorem scaled_variance_excess_factors (t : ℝ) (ht : 0 < t) :
    2 * t + 1 / t ^ 2 - 3 = (t - 1) ^ 2 * (2 * t + 1) / t ^ 2 := by
  field_simp
  ring

/-- Weighting the squared offset (m1 − r1)² by (1 + k)/2 for equal signs and (m1 + r1)² by (1 − k)/2 for opposite signs gives the variance m1² + r1² − 2·k·m1·r1. -/
theorem variance_with_correlated_mixing_and_roughness (m1 r1 k : ℝ) (hm1 : 0 < m1) (hr1 : 0 < r1) :
    (1 + k) / 2 * (m1 - r1) ^ 2 + (1 - k) / 2 * (m1 + r1) ^ 2 = m1 ^ 2 + r1 ^ 2 - 2 * k * m1 * r1 := by
  ring

end VarianceOfASputteredBoronDelta
